import Mathlib

/-!
# Bending energy of two bonded plates held apart by a ridge

A straight rigid ridge of height H and negligible width separates two thin plates of bending stiffness D1 and D2. On each side a strip of length L stays open between the ridge and the bond front. The plates bend without shear strain and have zero slope at both ends of the strip. At distance x from the ridge the gap is taken as H(1 − 3x²/L² + 2x³/L³). The plates carry equal and opposite loads, and Ds = D1·D2/(D1 + D2) is their combined stiffness. The bending energy is taken as 6·Ds·H²/L³, and F is the ridge force, both for one side and per unit length of ridge.
-/

open Real

namespace BendingEnergyOfTwoBondedPlates

/-- At the ridge, the gap between the plates equals the ridge height H. -/
theorem gap_at_ridge_eq_height (L H : ℝ) (hL : 0 < L) (hH : 0 < H) :
    H * (1 - 3 * 0 ^ 2 / L ^ 2 + 2 * 0 ^ 3 / L ^ 3) = H := by
  ring

/-- At the bond front, a distance L from the ridge, the gap between the plates is zero. -/
theorem gap_at_bond_front_eq_zero (L H : ℝ) (hL : 0 < L) (hH : 0 < H) :
    H * (1 - 3 * L ^ 2 / L ^ 2 + 2 * L ^ 3 / L ^ 3) = 0 := by
  field_simp
  ring

/-- The derivative of the bending energy with respect to the ridge height at fixed L, which is the ridge force, equals 12·Ds·H/L³. -/
theorem deriv_bending_energy_wrt_height (L H D1 D2 Ds : ℝ) (hL : 0 < L) (hH : 0 < H) (hD1 : 0 < D1) (hD2 : 0 < D2)
    (eDs : Ds = D1 * D2 / (D1 + D2)) :
    deriv (fun H ↦ 6 * (D1 * D2 / (D1 + D2)) * H ^ 2 / L ^ 3) H = 12 * Ds * H / L ^ 3 := by
  subst eDs
  have hder : HasDerivAt (fun H ↦ 6 * (D1 * D2 / (D1 + D2)) * H ^ 2 / L ^ 3) _ H :=
    (((hasDerivAt_id' _).fun_pow 2).const_mul (6 * (D1 * D2 / (D1 + D2)))).div_const (L ^ 3)
  rw [hder.deriv]
  ring

/-- With the ridge force 12·Ds·H/L³ inserted for F, the expression F²L³/(24·Ds) equals the bending energy 6·Ds·H²/L³. -/
theorem bending_energy_from_ridge_force (L H D1 D2 Ds : ℝ) (hL : 0 < L) (hH : 0 < H) (hD1 : 0 < D1) (hD2 : 0 < D2)
    (eDs : Ds = D1 * D2 / (D1 + D2)) :
    (12 * Ds * H / L ^ 3) ^ 2 * L ^ 3 / (24 * (D1 * D2 / (D1 + D2))) = 6 * Ds * H ^ 2 / L ^ 3 := by
  subst eDs
  field_simp
  ring

/-- At fixed ridge force F, the negative derivative of the bending energy F²L³/(24·Ds) with respect to the open length L is −F²L²/(8·Ds). -/
theorem neg_deriv_bending_energy_wrt_length_fixed_force (L D1 D2 F Ds : ℝ) (hL : 0 < L) (hD1 : 0 < D1) (hD2 : 0 < D2) (hF : 0 < F)
    (eDs : Ds = D1 * D2 / (D1 + D2)) :
    -deriv (fun L ↦ F ^ 2 * L ^ 3 / (24 * (D1 * D2 / (D1 + D2)))) L = (-F ^ 2) * L ^ 2 / (8 * Ds) := by
  subst eDs
  have hder : HasDerivAt (fun L ↦ F ^ 2 * L ^ 3 / (24 * (D1 * D2 / (D1 + D2)))) _ L :=
    (((hasDerivAt_id' _).fun_pow 3).const_mul (F ^ 2)).div_const (24 * (D1 * D2 / (D1 + D2)))
  rw [hder.deriv]
  ring

/-- At fixed ridge height H, the negative derivative of the bending energy with respect to the open length L is 18·Ds·H²/L⁴. -/
theorem neg_deriv_bending_energy_wrt_length_fixed_height (L H D1 D2 Ds : ℝ) (hL : 0 < L) (hH : 0 < H) (hD1 : 0 < D1) (hD2 : 0 < D2)
    (eDs : Ds = D1 * D2 / (D1 + D2)) :
    -deriv (fun L ↦ 6 * (D1 * D2 / (D1 + D2)) * H ^ 2 / L ^ 3) L = 18 * Ds * H ^ 2 / L ^ 4 := by
  subst eDs
  have hder : HasDerivAt (fun L ↦ 6 * (D1 * D2 / (D1 + D2)) * H ^ 2 / L ^ 3) _ L :=
    (hasDerivAt_const _ (6 * (D1 * D2 / (D1 + D2)) * H ^ 2)).fun_div ((hasDerivAt_id' _).fun_pow 3) (by positivity)
  rw [hder.deriv]
  field_simp
  ring

end BendingEnergyOfTwoBondedPlates
